import Mathlib

/-!
# Algebraic steps in Graham's bounds for distributing k-points over processor pools

At fixed potential, the Kohn–Sham eigenproblems at different k-points are independent tasks. They run uninterrupted, without communication time, on P identical processor pools. S is the sum of all task times, and the makespan T is the largest pool load. List scheduling gives each task in turn to a least-loaded pool; longest-task-first scheduling does so in order of nonincreasing duration.

A task of duration t that finishes last starts no later than (S − t)/P, so T ≤ (S − t)/P + t. The optimal makespan T* is at least S/P and at least every task time. These inequalities are premises; the theorems are the identities that simplify the resulting bounds. In the first theorem X is the duration t; in the other two X is the optimal makespan T*. P, S and X are positive reals.
-/

open Real

namespace AlgebraicStepsInGrahamSBounds

/-- For a last-finishing task of duration X, the bound (S − X)/P on its start time plus its duration equals the mean load S/P plus (1 − 1/P)·X. -/
theorem last_task_bound_eq_mean_load_plus_excess (P S X : ℝ) (hP : 0 < P) (hS : 0 < S) (hX : 0 < X) :
    (S - X) / P + X = S / P + (1 - 1 / P) * X := by
  ring

/-- With both the mean load and the duration of the last-finishing task replaced by the optimal makespan X, the makespan bound X + (1 − 1/P)·X equals (2 − 1/P)·X. -/
theorem list_scheduling_bound_factor_eq_two_sub_inv_pools (P X : ℝ) (hP : 0 < P) (hX : 0 < X) :
    X + (1 - 1 / P) * X = (2 - 1 / P) * X := by
  ring

/-- With the mean load replaced by the optimal makespan X and the duration of the last-finishing task by X/3, the makespan bound X + (1 − 1/P)·X/3 equals (4/3 − 1/(3P))·X, the expression in Graham's bound for longest-task-first scheduling. -/
theorem longest_first_bound_factor_eq_four_thirds_sub_inv_three_pools (P X : ℝ) (hP : 0 < P) (hX : 0 < X) :
    X + (1 - 1 / P) * X / 3 = (4 / 3 - 1 / (3 * P)) * X := by
  ring

end AlgebraicStepsInGrahamSBounds
